import Mathlib

/-!
# Error propagation for carbide and free carbon in a silicon carbonitride film

A film consists of Si, C and N alone. All nitrogen is counted as Si₃N₄, all remaining silicon as SiC, and the carbon left over as free carbon. The areal densities of the elements (atoms per film area) are gSi, gC and gN. Their errors are taken as independent, with standard deviations tSi, tC and tN, and are propagated to first order.

Per silicon atom of the film, the number of SiC units is 1 − 3·gN/(4·gSi), and the number of free carbon atoms is fs = (gC + 3·gN/4)/gSi − 1, with first-order variance varf. The share of the carbon that is free is ps = 1 − (gSi − 3·gN/4)/gC. A positive shift of the silicon density is called z.
-/

open Real

namespace ErrorPropagationForCarbideAndFree

/-- The first-order variance of the free carbon per silicon atom is (tC² + 9·tN²/16 + (1 + fs)²·tSi²)/gSi². -/
theorem free_carbon_variance (gSi gC gN tSi tC tN fs varf : ℝ) (hgSi : 0 < gSi) (hgC : 0 < gC) (hgN : 0 < gN)
    (htSi : 0 < tSi) (htC : 0 < tC) (htN : 0 < tN) (efs : fs = (gC + 3 * gN / 4) / gSi - 1)
    (evarf : varf = (deriv (fun gSi ↦ (gC + 3 * gN / 4) / gSi - 1) gSi) ^ 2 * tSi ^ 2 + (deriv (fun gC ↦ (gC + 3 * gN / 4) / gSi - 1) gC) ^ 2 * tC ^ 2 + (deriv (fun gN ↦ (gC + 3 * gN / 4) / gSi - 1) gN) ^ 2 * tN ^ 2) :
    varf = (tC ^ 2 + 9 * tN ^ 2 / 16 + (1 + fs) ^ 2 * tSi ^ 2) / gSi ^ 2 := by
  subst evarf efs
  have hder1 : HasDerivAt (fun gSi ↦ (gC + 3 * gN / 4) / gSi - 1) _ gSi :=
    ((hasDerivAt_const _ (gC + 3 * gN / 4)).fun_div (hasDerivAt_id' _) (by positivity)).sub_const 1
  have hder2 : HasDerivAt (fun gC ↦ (gC + 3 * gN / 4) / gSi - 1) _ gC :=
    (((hasDerivAt_id' _).add_const (3 * gN / 4)).div_const gSi).sub_const 1
  have hder3 : HasDerivAt (fun gN ↦ (gC + 3 * gN / 4) / gSi - 1) _ gN :=
    (((((hasDerivAt_id' _).const_mul 3).div_const 4).const_add gC).div_const gSi).sub_const 1
  rw [hder1.deriv, hder2.deriv, hder3.deriv]
  ring

/-- The first-order variance of the number of SiC units per silicon atom is 9·(tN² + (gN/gSi)²·tSi²)/(16·gSi²). -/
theorem carbide_variance (gSi gN tSi tN : ℝ) (hgSi : 0 < gSi) (hgN : 0 < gN) (htSi : 0 < tSi) (htN : 0 < tN) :
    (deriv (fun gSi ↦ 1 - 3 * gN / (4 * gSi)) gSi) ^ 2 * tSi ^ 2 + (deriv (fun gN ↦ 1 - 3 * gN / (4 * gSi)) gN) ^ 2 * tN ^ 2 = 9 * (tN ^ 2 + (gN / gSi) ^ 2 * tSi ^ 2) / (16 * gSi ^ 2) := by
  have hder1 : HasDerivAt (fun gSi ↦ 1 - 3 * gN / (4 * gSi)) _ gSi :=
    ((hasDerivAt_const _ (3 * gN)).fun_div ((hasDerivAt_id' _).const_mul 4) (by positivity)).const_sub 1
  have hder2 : HasDerivAt (fun gN ↦ 1 - 3 * gN / (4 * gSi)) _ gN :=
    (((hasDerivAt_id' _).const_mul 3).div_const (4 * gSi)).const_sub 1
  rw [hder1.deriv, hder2.deriv]
  ring

/-- If the silicon density is raised by z at fixed carbon and nitrogen densities, the free carbon per silicon atom changes by exactly −(1 + fs)·z/(gSi + z). -/
theorem free_carbon_change_under_silicon_shift (gSi gC gN z fs : ℝ) (hgSi : 0 < gSi) (hgC : 0 < gC) (hgN : 0 < gN) (hz : 0 < z)
    (efs : fs = (gC + 3 * gN / 4) / gSi - 1) :
    (gC + 3 * gN / 4) / (gSi + z) - 1 - fs = (-(1 + fs)) * z / (gSi + z) := by
  subst efs
  field_simp
  ring

/-- The first-order covariance of the SiC units and the free carbon, both per silicon atom, is −(9·tN²/16 + 3·gN·(1 + fs)·tSi²/(4·gSi))/gSi². -/
theorem carbide_free_carbon_covariance (gSi gC gN tSi tN fs : ℝ) (hgSi : 0 < gSi) (hgC : 0 < gC) (hgN : 0 < gN) (htSi : 0 < tSi)
    (htN : 0 < tN) (efs : fs = (gC + 3 * gN / 4) / gSi - 1) :
    deriv (fun gSi ↦ 1 - 3 * gN / (4 * gSi)) gSi * deriv (fun gSi ↦ (gC + 3 * gN / 4) / gSi - 1) gSi * tSi ^ 2 + deriv (fun gN ↦ 1 - 3 * gN / (4 * gSi)) gN * deriv (fun gN ↦ (gC + 3 * gN / 4) / gSi - 1) gN * tN ^ 2 = (-(9 * tN ^ 2 / 16 + 3 * gN * (1 + fs) * tSi ^ 2 / (4 * gSi))) / gSi ^ 2 := by
  subst efs
  have hder1 : HasDerivAt (fun gSi ↦ 1 - 3 * gN / (4 * gSi)) _ gSi :=
    ((hasDerivAt_const _ (3 * gN)).fun_div ((hasDerivAt_id' _).const_mul 4) (by positivity)).const_sub 1
  have hder2 : HasDerivAt (fun gSi ↦ (gC + 3 * gN / 4) / gSi - 1) _ gSi :=
    ((hasDerivAt_const _ (gC + 3 * gN / 4)).fun_div (hasDerivAt_id' _) (by positivity)).sub_const 1
  have hder3 : HasDerivAt (fun gN ↦ 1 - 3 * gN / (4 * gSi)) _ gN :=
    (((hasDerivAt_id' _).const_mul 3).div_const (4 * gSi)).const_sub 1
  have hder4 : HasDerivAt (fun gN ↦ (gC + 3 * gN / 4) / gSi - 1) _ gN :=
    (((((hasDerivAt_id' _).const_mul 3).div_const 4).const_add gC).div_const gSi).sub_const 1
  rw [hder1.deriv, hder2.deriv, hder3.deriv, hder4.deriv]
  ring

/-- The first-order variance of the share of the carbon that is free is (tSi² + 9·tN²/16 + (1 − ps)²·tC²)/gC². -/
theorem free_carbon_share_variance (gSi gC gN tSi tC tN ps : ℝ) (hgSi : 0 < gSi) (hgC : 0 < gC) (hgN : 0 < gN)
    (htSi : 0 < tSi) (htC : 0 < tC) (htN : 0 < tN) (eps : ps = 1 - (gSi - 3 * gN / 4) / gC) :
    (deriv (fun gSi ↦ 1 - (gSi - 3 * gN / 4) / gC) gSi) ^ 2 * tSi ^ 2 + (deriv (fun gC ↦ 1 - (gSi - 3 * gN / 4) / gC) gC) ^ 2 * tC ^ 2 + (deriv (fun gN ↦ 1 - (gSi - 3 * gN / 4) / gC) gN) ^ 2 * tN ^ 2 = (tSi ^ 2 + 9 * tN ^ 2 / 16 + (1 - ps) ^ 2 * tC ^ 2) / gC ^ 2 := by
  subst eps
  have hder1 : HasDerivAt (fun gSi ↦ 1 - (gSi - 3 * gN / 4) / gC) _ gSi :=
    (((hasDerivAt_id' _).sub_const (3 * gN / 4)).div_const gC).const_sub 1
  have hder2 : HasDerivAt (fun gC ↦ 1 - (gSi - 3 * gN / 4) / gC) _ gC :=
    ((hasDerivAt_const _ (gSi - 3 * gN / 4)).fun_div (hasDerivAt_id' _) (by positivity)).const_sub 1
  have hder3 : HasDerivAt (fun gN ↦ 1 - (gSi - 3 * gN / 4) / gC) _ gN :=
    (((((hasDerivAt_id' _).const_mul 3).div_const 4).const_sub gSi).div_const gC).const_sub 1
  rw [hder1.deriv, hder2.deriv, hder3.deriv]
  ring

end ErrorPropagationForCarbideAndFree
